import Mathlib

/-!
# Strain and magnetoelastic anisotropy of a clamped cubic (001) film: free surface versus Poisson contraction

A rigid substrate holds a uniform cubic (001) film at equal in-plane strains ε₁₁ = ε₂₂ = s. The positive elastic constants are p = c₁₁, q = c₁₂, g = c₄₄. For small tensor strains x = ε₁₁, y = ε₂₂, z = ε₃₃ (along the normal) and shears w, u, v, the elastic energy density is p(x²+y²+z²)/2 + q(xy+yz+zx) + 2g(w²+u²+v²); feld is its shear-free value. Its x- and z-derivatives are the elastic stresses σ₁₁ and σ₃₃. Neglecting magnetostriction, a traction-free surface requires z = −2qs/p; sigin is σ₁₁ in that state. A wrong attempt takes z = −nus·s, where nus = ν = q/(p+q) is Poisson's ratio for uniaxial stress along a cube axis. With magnetoelastic coupling B₁, the anisotropy constant (coefficient of sin²θ, θ being the magnetization's angle from the normal) is correctly B₁s(1+2q/p) and wrongly B₁s(1+nus).
-/

open Real

namespace StrainAndMagnetoelasticAnisotropyOfA

/-- The elastic normal stress, the derivative of the elastic energy density with respect to ε₃₃, is σ₃₃ = c₁₁ε₃₃ + c₁₂(ε₁₁ + ε₂₂). -/
theorem normal_stress_from_elastic_energy (p q g x y z u v w : ℝ) (hp : 0 < p) (hq : 0 < q) (hg : 0 < g) :
    deriv (fun z ↦ p * (x ^ 2 + y ^ 2 + z ^ 2) / 2 + q * (x * y + y * z + z * x) + 2 * g * (w ^ 2 + u ^ 2 + v ^ 2)) z = p * z + q * (x + y) := by
  have hder : HasDerivAt (fun z ↦ p * (x ^ 2 + y ^ 2 + z ^ 2) / 2 + q * (x * y + y * z + z * x) + 2 * g * (w ^ 2 + u ^ 2 + v ^ 2)) _ z :=
    ((((((hasDerivAt_id' _).fun_pow 2).const_add (x ^ 2 + y ^ 2)).const_mul p).div_const 2).fun_add (((((hasDerivAt_id' _).const_mul y).const_add (x * y)).fun_add ((hasDerivAt_id' _).mul_const x)).const_mul q)).add_const (2 * g * (w ^ 2 + u ^ 2 + v ^ 2))
  rw [hder.deriv]
  ring

/-- With ν = c₁₂/(c₁₁ + c₁₂), the expression (2c₁₂ − νc₁₁)s for the normal stress under the wrong contraction equals ν(c₁₁ + 2c₁₂)s. -/
theorem poisson_contraction_stress_expression_factors (p q s nus : ℝ) (hp : 0 < p) (hq : 0 < q) (enus : nus = q / (p + q)) :
    (2 * q - nus * p) * s = nus * (p + 2 * q) * s := by
  subst enus
  field_simp
  ring

/-- At in-plane strains s and the wrong contraction ε₃₃ = −νs, the derivative of the elastic energy density with respect to ε₃₃ is σ₃₃ = ν(c₁₁ + 2c₁₂)s. -/
theorem normal_stress_under_poisson_contraction (p q g s u v w nus : ℝ) (hp : 0 < p) (hq : 0 < q) (hg : 0 < g) (enus : nus = q / (p + q)) :
    deriv (fun z ↦ p * (s ^ 2 + s ^ 2 + z ^ 2) / 2 + q * (s * s + s * z + z * s) + 2 * g * (w ^ 2 + u ^ 2 + v ^ 2)) ((-nus) * s) = nus * (p + 2 * q) * s := by
  subst enus
  have hder : HasDerivAt (fun z ↦ p * (s ^ 2 + s ^ 2 + z ^ 2) / 2 + q * (s * s + s * z + z * s) + 2 * g * (w ^ 2 + u ^ 2 + v ^ 2)) _ ((-(q / (p + q))) * s) :=
    ((((((hasDerivAt_id' _).fun_pow 2).const_add (s ^ 2 + s ^ 2)).const_mul p).div_const 2).fun_add (((((hasDerivAt_id' _).const_mul s).const_add (s * s)).fun_add ((hasDerivAt_id' _).mul_const s)).const_mul q)).add_const (2 * g * (w ^ 2 + u ^ 2 + v ^ 2))
  rw [hder.deriv]
  grind

/-- Without shear, the elastic energy density is (c₁₁ + 2c₁₂)/6 times the squared trace of the strain, plus (c₁₁ − c₁₂)/6 times the sum of the squared pairwise differences of ε₁₁, ε₂₂ and ε₃₃. -/
theorem shear_free_energy_splits_into_volume_and_distortion (p q g x y z feld : ℝ) (hp : 0 < p) (hq : 0 < q) (hg : 0 < g)
    (efeld : feld = p * (x ^ 2 + y ^ 2 + z ^ 2) / 2 + q * (x * y + y * z + z * x) + 2 * g * (0 ^ 2 + 0 ^ 2 + 0 ^ 2)) :
    feld = (p + 2 * q) * (x + y + z) ^ 2 / 6 + (p - q) * ((x - y) ^ 2 + (y - z) ^ 2 + (x - z) ^ 2) / 6 := by
  subst efeld
  ring

/-- The shear-free, volume-preserving strain ε₁₁ = ε₂₂ = s, ε₃₃ = −2s has the elastic energy density 3(c₁₁ − c₁₂)s². -/
theorem energy_of_volume_preserving_strain (p q g s : ℝ) (hp : 0 < p) (hq : 0 < q) (hg : 0 < g) :
    p * (s ^ 2 + s ^ 2 + ((-2) * s) ^ 2) / 2 + q * (s * s + s * ((-2) * s) + (-2) * s * s) + 2 * g * (0 ^ 2 + 0 ^ 2 + 0 ^ 2) = 3 * (p - q) * s ^ 2 := by
  ring

/-- The contraction ratio 2ν/(1 − ν) for equal biaxial stress equals 2c₁₂/c₁₁. -/
theorem biaxial_contraction_ratio_in_elastic_constants (p q nus : ℝ) (hp : 0 < p) (hq : 0 < q) (hne : 1 - nus ≠ 0) (enus : nus = q / (p + q)) :
    2 * nus / (1 - nus) = 2 * q / p := by
  subst enus
  grind

/-- With in-plane strains s and the free-surface contraction ε₃₃ = −2c₁₂s/c₁₁, the trace of the strain is 2s(c₁₁ − c₁₂)/c₁₁. -/
theorem strain_trace_with_free_surface (p q s : ℝ) (hp : 0 < p) (hq : 0 < q) :
    2 * s - 2 * q * s / p = 2 * s * (p - q) / p := by
  field_simp

/-- At in-plane strains s and ε₃₃ = −2c₁₂s/c₁₁, the derivative of the elastic energy density with respect to ε₁₁, with the other strains held fixed, is σ₁₁ = (c₁₁ − c₁₂)(c₁₁ + 2c₁₂)s/c₁₁. -/
theorem in_plane_stress_with_free_surface (p q g s u v w sigin : ℝ) (hp : 0 < p) (hq : 0 < q) (hg : 0 < g)
    (esigin : sigin = deriv (fun x ↦ p * (x ^ 2 + s ^ 2 + ((-2) * q * s / p) ^ 2) / 2 + q * (x * s + s * ((-2) * q * s / p) + (-2) * q * s / p * x) + 2 * g * (w ^ 2 + u ^ 2 + v ^ 2)) s) :
    sigin = (p - q) * (p + 2 * q) * s / p := by
  subst esigin
  have hder : HasDerivAt (fun x ↦ p * (x ^ 2 + s ^ 2 + ((-2) * q * s / p) ^ 2) / 2 + q * (x * s + s * ((-2) * q * s / p) + (-2) * q * s / p * x) + 2 * g * (w ^ 2 + u ^ 2 + v ^ 2)) _ s :=
    (((((((hasDerivAt_id' _).fun_pow 2).add_const (s ^ 2)).add_const (((-2) * q * s / p) ^ 2)).const_mul p).div_const 2).fun_add (((((hasDerivAt_id' _).mul_const s).add_const (s * ((-2) * q * s / p))).fun_add ((hasDerivAt_id' _).const_mul ((-2) * q * s / p))).const_mul q)).add_const (2 * g * (w ^ 2 + u ^ 2 + v ^ 2))
  rw [hder.deriv]
  field_simp
  ring

/-- The factor 1 + ν in the wrong anisotropy constant equals (c₁₁ + 2c₁₂)/(c₁₁ + c₁₂). -/
theorem wrong_anisotropy_factor_in_elastic_constants (p q nus : ℝ) (hp : 0 < p) (hq : 0 < q) (enus : nus = q / (p + q)) :
    1 + nus = (p + 2 * q) / (p + q) := by
  subst enus
  field_simp
  ring

/-- The wrong anisotropy factor 1 + ν divided by the correct factor 1 + 2c₁₂/c₁₁ equals 1 − ν. -/
theorem ratio_of_wrong_to_correct_anisotropy_factor (p q nus : ℝ) (hp : 0 < p) (hq : 0 < q) (enus : nus = q / (p + q)) :
    (1 + nus) / (1 + 2 * q / p) = 1 - nus := by
  subst enus
  field_simp
  ring

end StrainAndMagnetoelasticAnisotropyOfA
